# With an RPA constant of −0.0711 hartree, the high-density correlation constant of the unpolarised 3D uniform electron gas lies between −0.0470 and −0.0468 hartree

The second-order exchange constant of the three-dimensional, spin-unpolarised uniform electron gas is

$$K=\frac{\ln 2}{6}-\frac{3\,\zeta(3)}{4\pi^2},\qquad \zeta(3)=\sum_{k=0}^{\infty}\frac{1}{(k+1)^3},$$

in hartree per electron, and it satisfies $0.02417<K<0.02419$. If the ring-diagram (RPA) constant $c$ equals $-0.0711$ to within $0.00005$, then $-0.0470<c+K<-0.0468$.

Let $r_s$ be the radius, in bohr, of a sphere holding one electron on average. As $r_s\to0^+$, the correlation energy per electron behaves as $A\ln r_s+c+K$, with $A$ a fixed coefficient. The constant $c$ is what remains of the summed ring diagrams, which describe screening by repeated polarisation of the gas, once the logarithm is removed. $K$ comes from the exchange partner of the second-order direct diagram. A local correlation functional can be checked against $c+K$ in the high-density limit of this unpolarised, uniform model.

## Enclosing ζ(3), then the energy

Write $S_n=\sum_{k=0}^{n-1}1/(k+1)^3$ and set

$$L_n=S_n+\frac{1}{2n^2+2n+1},\qquad U_n=S_n+\frac{1}{2n^2+2n}\quad(n\ge1).$$

Passing from $m$ to $m+1$ adds $1/(m+1)^3$ to the partial sum. The correction in $L_m$ drops by

$$\frac{1}{2m^2+2m+1}-\frac{1}{2(m+1)^2+2(m+1)+1}=\frac{4(m+1)}{4(m+1)^4+1}<\frac{1}{(m+1)^3},$$

so $L_m$ increases. For $m\ge1$ the correction in $U_m$ drops by

$$\frac{1}{2m(m+1)}-\frac{1}{2(m+1)(m+2)}=\frac{1}{m(m+1)(m+2)}>\frac{1}{(m+1)^3},$$

because $m(m+2)=(m+1)^2-1$. Hence $U_m$ decreases. Both sequences tend to $\zeta(3)$, so $L_N\le\zeta(3)\le U_N$ for every $N\ge1$.

At $N=10$, $S_{10}\approx1.197532$, and the corrections are $1/221$ and $1/220$. This gives $1.20205<\zeta(3)<1.20208$. With $9.8695<\pi^2<9.8697$,

$$0.09134<\frac{3\zeta(3)}{4\pi^2}<0.09135.$$

Since $\ln2/6\approx0.1155245$, subtraction gives $0.02417<K<0.02419$. Finally, $-0.07115\le c\le-0.07105$, so

$$-0.0470<-0.04698<c+K<-0.04686<-0.0468.$$

The same bounds compare the two contributions: $0.339\times0.07115<0.02417$ and $0.341\times0.07105>0.02419$, so $K$ offsets between 33.9 and 34.1 per cent of $-c$.

## The constants as real numbers

The development uses real numbers throughout; hartree per electron is the unit in which they are read.

In Lean 4 with Mathlib:

```lean
import Mathlib

open Filter Topology

namespace HighDensityCorrelation

noncomputable section
```

The partial sum $S_n$ is `zetaPartial n`. Its index starts at zero, which is why the summand contains $k+1$.

```lean
/-- The sum of the first `n` terms of the series 1 + 1/2³ + 1/3³ + ... -/
def zetaPartial (n : ℕ) : ℝ := ∑ k ∈ Finset.range n, 1 / ((k : ℝ) + 1) ^ 3
```

The infinite sum has the same indexing.

```lean
/-- The number ζ(3), the sum of 1/k³ over the positive integers. -/
def zetaThree : ℝ := ∑' k : ℕ, 1 / ((k : ℝ) + 1) ^ 3
```

The closed form of $K$ is taken as a definition. The evaluation of the second-order exchange diagram that leads to it is not derived here.

```lean
/-- The second-order exchange constant of the uniform electron gas,
in hartree per electron. -/
def secondOrderExchange : ℝ :=
  Real.log 2 / 6 - 3 * zetaThree / (4 * Real.pi ^ 2)
```

## Two monotone estimates for the series

The series converges because the exponent 3 exceeds 1. The proof shifts Mathlib's result for $1/n^3$ by one index and concludes that $S_n\to\zeta(3)$.

```lean
/-- The partial sums of the series of inverse cubes converge to ζ(3). -/
theorem tendsto_zetaPartial : Tendsto zetaPartial atTop (𝓝 zetaThree) := by
  have hs : Summable (fun k : ℕ => 1 / ((k : ℝ) + 1) ^ 3) := by
    have h := (summable_nat_add_iff 1).2
      (Real.summable_one_div_nat_pow.2 (by norm_num : 1 < 3))
    simpa using h
  exact hs.hasSum.tendsto_sum_nat
```

The next theorem says that $L_N\le L_m$ whenever $N\le m$. It is proved by induction on $m$, and `key` is the first inequality of the hand derivation, rearranged to avoid subtraction. Clearing the positive denominators leaves a polynomial inequality for `nlinarith`.

```lean
/-- Adding 1/(2n²+2n+1) to the partial sum gives a quantity that never decreases
as more terms are taken. -/
theorem lower_estimate_mono {N m : ℕ} (h : N ≤ m) :
    zetaPartial N + 1 / (2 * (N : ℝ) ^ 2 + 2 * N + 1)
      ≤ zetaPartial m + 1 / (2 * (m : ℝ) ^ 2 + 2 * m + 1) := by
  induction m, h using Nat.le_induction with
  | base => exact le_rfl
  | succ m hm ih =>
    refine ih.trans ?_
    have hx : (0 : ℝ) ≤ m := Nat.cast_nonneg m
    have hS : zetaPartial (m + 1) = zetaPartial m + 1 / ((m : ℝ) + 1) ^ 3 :=
      Finset.sum_range_succ _ _
    -- after clearing denominators the two sides differ by exactly one
    have key : 1 / (2 * (m : ℝ) ^ 2 + 2 * m + 1)
        ≤ 1 / ((m : ℝ) + 1) ^ 3 + 1 / (2 * ((m : ℝ) + 1) ^ 2 + 2 * ((m : ℝ) + 1) + 1) := by
      rw [div_add_div _ _ (by positivity) (by positivity),
        div_le_div_iff₀ (by positivity) (by positivity)]
      nlinarith
    rw [hS]
    push_cast
    linarith
```

The companion theorem gives $U_m\le U_N$ by the same method. The hypothesis `1 ≤ N` keeps the denominator $2N^2+2N$ away from zero.

```lean
/-- Adding 1/(2n²+2n) to the partial sum gives a quantity that never increases
as more terms are taken, starting from at least one term. -/
theorem upper_estimate_anti {N m : ℕ} (hN : 1 ≤ N) (h : N ≤ m) :
    zetaPartial m + 1 / (2 * (m : ℝ) ^ 2 + 2 * m)
      ≤ zetaPartial N + 1 / (2 * (N : ℝ) ^ 2 + 2 * N) := by
  induction m, h using Nat.le_induction with
  | base => exact le_rfl
  | succ m hm ih =>
    refine le_trans ?_ ih
    have hx : (0 : ℝ) < m := by exact_mod_cast (by omega : 0 < m)
    have hS : zetaPartial (m + 1) = zetaPartial m + 1 / ((m : ℝ) + 1) ^ 3 :=
      Finset.sum_range_succ _ _
    have key : 1 / ((m : ℝ) + 1) ^ 3 + 1 / (2 * ((m : ℝ) + 1) ^ 2 + 2 * ((m : ℝ) + 1))
        ≤ 1 / (2 * (m : ℝ) ^ 2 + 2 * m) := by
      rw [div_add_div _ _ (by positivity) (by positivity),
        div_le_div_iff₀ (by positivity) (by positivity)]
      nlinarith [sq_nonneg ((m : ℝ) + 1)]
    rw [hS]
    push_cast
    linarith
```

The remainder estimate, which holds for $N\ge1$, follows by letting $m$ grow with $N$ fixed. For the lower bound, the correction in $L_m$ is at most $1/(m+1)$, so $L_N\le S_m+1/(m+1)$, and the right side tends to $\zeta(3)$. For the upper bound, $S_m\le U_m\le U_N$. The lemmas `ge_of_tendsto` and `le_of_tendsto` carry these inequalities to the limit.

```lean
/-- After `N` terms, the remainder of the series for ζ(3) lies between
1/(2N²+2N+1) and 1/(2N²+2N). -/
theorem zetaThree_remainder (N : ℕ) (hN : 1 ≤ N) :
    zetaPartial N + 1 / (2 * (N : ℝ) ^ 2 + 2 * N + 1) ≤ zetaThree ∧
      zetaThree ≤ zetaPartial N + 1 / (2 * (N : ℝ) ^ 2 + 2 * N) := by
  constructor
  · -- the correction term vanishes in the limit
    have hlim : Tendsto (fun m : ℕ => zetaPartial m + 1 / ((m : ℝ) + 1))
        atTop (𝓝 zetaThree) := by
      have h := tendsto_zetaPartial.add (tendsto_one_div_add_atTop_nhds_zero_nat (𝕜 := ℝ))
      rw [add_zero] at h
      exact h
    refine ge_of_tendsto hlim ?_
    filter_upwards [eventually_ge_atTop N] with m hm
    have hx : (0 : ℝ) ≤ m := Nat.cast_nonneg m
    have h1 : 1 / (2 * (m : ℝ) ^ 2 + 2 * m + 1) ≤ 1 / ((m : ℝ) + 1) :=
      one_div_le_one_div_of_le (by positivity) (by nlinarith [sq_nonneg (m : ℝ)])
    linarith [lower_estimate_mono hm]
  · refine le_of_tendsto tendsto_zetaPartial ?_
    filter_upwards [eventually_ge_atTop N] with m hm
    have h1 : (0 : ℝ) ≤ 1 / (2 * (m : ℝ) ^ 2 + 2 * m) := by positivity
    linarith [upper_estimate_anti hN hm]
```

## Numerical bounds on exchange and correlation

The theorem for $K$ takes $N=10$, where `norm_num` evaluates the ten-term sum exactly as a rational number. Mathlib's decimal bounds on $\pi$ and $\ln2$ supply the other inputs. Multiplying through by $4\pi^2>0$ turns the bounds on the quotient into linear inequalities, which `linarith` closes.

```lean
/-- The second-order exchange constant lies strictly between 0.02417 and
0.02419 hartree. -/
theorem secondOrderExchange_bounds :
    0.02417 < secondOrderExchange ∧ secondOrderExchange < 0.02419 := by
  -- ten terms together with the remainder bounds enclose ζ(3)
  have hz : 1.20205 < zetaThree ∧ zetaThree < 1.20208 := by
    have h := zetaThree_remainder 10 (by norm_num)
    norm_num [zetaPartial, Finset.sum_range_succ] at h
    constructor
    · linarith [h.1]
    · linarith [h.2]
  obtain ⟨hz1, hz2⟩ := hz
  have hp1 : 9.8695 < Real.pi ^ 2 := by nlinarith [Real.pi_gt_d6]
  have hp2 : Real.pi ^ 2 < 9.8697 := by
    nlinarith [Real.pi_lt_d6, Real.pi_pos]
  have hq1 : 0.09134 < 3 * zetaThree / (4 * Real.pi ^ 2) := by
    rw [lt_div_iff₀ (by positivity)]
    linarith
  have hq2 : 3 * zetaThree / (4 * Real.pi ^ 2) < 0.09135 := by
    rw [div_lt_iff₀ (by positivity)]
    linarith
  unfold secondOrderExchange
  constructor
  · linarith [Real.log_two_gt_d9]
  · linarith [Real.log_two_lt_d9]
```

The ring constant enters as any real `c` satisfying `|c + 0.0711| ≤ 0.00005`. This condition represents a value rounded to four decimals; it is assumed, and no ring integral is evaluated. Splitting the absolute value gives the two endpoints used above, and adding the bounds on $K$ finishes the proof.

```lean
/-- If the ring-diagram (RPA) constant `c` is -0.0711 hartree to within 0.00005, then its
sum with second-order exchange lies strictly between -0.0470 and -0.0468 hartree. -/
theorem correlation_constant_bounds {c : ℝ} (hc : |c + 0.0711| ≤ 0.00005) :
    -0.0470 < c + secondOrderExchange ∧ c + secondOrderExchange < -0.0468 := by
  obtain ⟨h1, h2⟩ := abs_le.1 hc
  obtain ⟨k1, k2⟩ := secondOrderExchange_bounds
  constructor <;> linarith
```

The comparison with $-c$ uses the same endpoints.

```lean
/-- For the same range of ring constants `c`, second-order exchange amounts to between
33.9 and 34.1 per cent of `-c`. -/
theorem exchange_fraction_of_ring {c : ℝ} (hc : |c + 0.0711| ≤ 0.00005) :
    0.339 * (-c) < secondOrderExchange ∧ secondOrderExchange < 0.341 * (-c) := by
  obtain ⟨h1, h2⟩ := abs_le.1 hc
  obtain ⟨k1, k2⟩ := secondOrderExchange_bounds
  constructor <;> linarith
```

## From the constants to energies at small $r_s$

In the last theorem, `eRing` and `eExch` are functions of $r_s$. The hypotheses say that `eRing rs - A * Real.log rs` tends to $c$ and that `eExch rs` tends to $K$ as $r_s\to0^+$. Here `eExch` stands for the second-order exchange contribution to correlation, not for the first-order exchange energy, which diverges as $1/r_s$. The coefficient `A` may be any real number.

By adding the limits, the sum of the two energies minus $A\ln r_s$ tends to $c+K$. This limit lies inside the open interval $(-0.0470,-0.0468)$, so the expression itself lies there for all sufficiently small positive $r_s$. That is the meaning of `∀ᶠ rs in 𝓝[>] (0 : ℝ)`. The theorem gives no explicit threshold for $r_s$, and the asymptotic behaviour of the gas enters only through the two limit hypotheses.

```lean
/-- Let `c` be -0.0711 to within 0.00005. Let the ring energy minus `A ln rs` tend to `c` and the
second-order exchange energy tend to `secondOrderExchange` as `rs` tends to zero from above. Then
for all small enough positive `rs` their sum lies between `A ln rs - 0.0470` and `A ln rs - 0.0468`.
-/
theorem high_density_energy_bounds {eRing eExch : ℝ → ℝ} {A c : ℝ}
    (hc : |c + 0.0711| ≤ 0.00005)
    (hRing : Tendsto (fun rs => eRing rs - A * Real.log rs) (𝓝[>] 0) (𝓝 c))
    (hExch : Tendsto eExch (𝓝[>] 0) (𝓝 secondOrderExchange)) :
    ∀ᶠ rs in 𝓝[>] (0 : ℝ),
      A * Real.log rs - 0.0470 < eRing rs + eExch rs ∧
        eRing rs + eExch rs < A * Real.log rs - 0.0468 := by
  obtain ⟨h1, h2⟩ := correlation_constant_bounds hc
  have h : Tendsto (fun rs => eRing rs - A * Real.log rs + eExch rs) (𝓝[>] 0)
      (𝓝 (c + secondOrderExchange)) := hRing.add hExch
  filter_upwards [h.eventually_mem (Ioo_mem_nhds h1 h2)] with rs hr
  simp only [Set.mem_Ioo] at hr
  obtain ⟨r1, r2⟩ := hr
  constructor <;> linarith

end

end HighDensityCorrelation
```

```lean
#print axioms HighDensityCorrelation.correlation_constant_bounds
-- 'HighDensityCorrelation.correlation_constant_bounds' depends on axioms: [propext, Classical.choice, Quot.sound]
#print axioms HighDensityCorrelation.exchange_fraction_of_ring
-- 'HighDensityCorrelation.exchange_fraction_of_ring' depends on axioms: [propext, Classical.choice, Quot.sound]
#print axioms HighDensityCorrelation.high_density_energy_bounds
-- 'HighDensityCorrelation.high_density_energy_bounds' depends on axioms: [propext, Classical.choice, Quot.sound]
```
